import Mathlib

/-!
# Salt diffusion and anion flux ahead of a growing metal deposit

A metal deposit grows from a cathode into an unstirred, dilute, fully dissociated solution of its salt. Ahead of its front the solution is electroneutral, and anions do not cross the front. Cations and anions have charge numbers zc and −za, mobilities uc and ua (drift speed per unit field) and diffusion coefficients Dc and Da. The thermal voltage RT/F is th, and Dm is the diffusion coefficient of the salt.

The steady front moves away from the cathode at the speed ua·E1, where E1 is the magnitude of the bulk field, which points towards the cathode. At the distance s ahead of the front, prof is the cation concentration and fld the field magnitude. The cation concentration is c1 in the bulk and q at the front. The anion concentration is zc/za times that of the cations.
-/

open Real

namespace SaltDiffusionAndAnionFluxAhead

/-- With the Einstein relation inserted for both ions, the diffusion coefficient of the salt equals (RT/F)·ua·uc/(ua + uc)·(1/zc + 1/za). -/
theorem salt_diffusion_coefficient_from_mobilities (uc ua zc za th : ℝ) (huc : 0 < uc) (hua : 0 < ua) (hzc : 0 < zc) (hza : 0 < za)
    (hth : 0 < th) :
    (ua * (uc * th / zc) + uc * (ua * th / za)) / (ua + uc) = th * ua * uc / (ua + uc) * (1 / zc + 1 / za) := by
  ring

/-- For the exponential steady profile and the field E1 + (Da/ua)·(dc/ds)/c, where c is the cation concentration, the diffusion and drift terms of the anion flux add up to the front speed ua·E1 times the concentration. Both sides are divided by the constant ratio zc/za of anion to cation concentration. -/
theorem steady_anion_flux_eq_front_speed_mul_concentration (s uc ua Dc Da E1 c1 q Dm prof fld : ℝ) (hs : 0 < s) (huc : 0 < uc) (hua : 0 < ua)
    (hDc : 0 < Dc) (hDa : 0 < Da) (hE1 : 0 < E1) (hc1 : 0 < c1) (hq : 0 < q) (hne : prof ≠ 0)
    (eDm : Dm = (ua * Dc + uc * Da) / (ua + uc))
    (eprof : prof = c1 - (c1 - q) * exp ((-ua) * E1 * s / Dm))
    (efld : fld = E1 + Da / ua * deriv (fun s ↦ c1 - (c1 - q) * exp ((-ua) * E1 * s / ((ua * Dc + uc * Da) / (ua + uc)))) s / prof) :
    (-Da) * deriv (fun s ↦ c1 - (c1 - q) * exp ((-ua) * E1 * s / ((ua * Dc + uc * Da) / (ua + uc)))) s + ua * prof * fld = ua * E1 * prof := by
  subst efld eprof eDm
  have hder : HasDerivAt (fun s ↦ c1 - (c1 - q) * exp ((-ua) * E1 * s / ((ua * Dc + uc * Da) / (ua + uc)))) _ s :=
    ((((hasDerivAt_id' _).const_mul ((-ua) * E1)).div_const ((ua * Dc + uc * Da) / (ua + uc))).exp.const_mul (c1 - q)).const_sub c1
  rw [hder.deriv]
  grind

end SaltDiffusionAndAnionFluxAhead
